import Mathlib

/-!
# Magnetovolume coupling in a weak itinerant ferromagnet

A weak itinerant ferromagnet in zero field has magnetisation MM, temperature TT, pressure PP and volume strain ws (or ww). Its free energy per nonmagnetic volume is (−r0s + r1s·TT²)·MM²/2 + us·MM⁴/4 + ws²/(2·ks) − CC·ws·MM² − gs·TT²·ws/2 + PP·ws, with ks the nonmagnetic compressibility. Minimising over strain replaces r1s by rt1 and us by ut. M0sq is the squared zero-temperature magnetisation and Tcsq the squared Curie temperature, both at PP.

Ns is the density of states per spin at the nonmagnetic Fermi level, nu its logarithmic strain derivative, q1 and q2 its first and second energy derivatives over Ns. Is is the exchange constant, Iw its strain derivative, mb the Bohr magneton, kb Boltzmann's constant. CE, gE, r1E, uE are the band values of CC, gs, r1s, us at Iw = 0, with Rx = q1²−q2, Sx = 3·q1²−q2.
-/

open Real

namespace MagnetovolumeCouplingInAWeakItinerant

/-- For a density of states and an exchange constant linear in the strain, minus half the strain derivative of the zero-temperature coefficient of MM²/2, taken at zero strain, is (nu/Ns + Iw)/(4·mb²). -/
theorem magnetovolume_coupling_from_band_parameters (Ns nu mb Is Iw : ℝ) (hNs : 0 < Ns) (hnu : 0 < nu) (hmb : 0 < mb) (hIs : 0 < Is)
    (hIw : 0 < Iw) (hne : Ns * (1 + nu * 0) ≠ 0) :
    (-deriv (fun ww ↦ (1 / (Ns * (1 + nu * ww)) - Is - Iw * ww) / (2 * mb ^ 2)) 0) / 2 = (nu / Ns + Iw) / (4 * mb ^ 2) := by
  have hder : HasDerivAt (fun ww ↦ (1 / (Ns * (1 + nu * ww)) - Is - Iw * ww) / (2 * mb ^ 2)) _ 0 :=
    ((((hasDerivAt_const _ 1).fun_div ((((hasDerivAt_id' _).const_mul nu).const_add 1).const_mul Ns) (by positivity)).sub_const Is).fun_sub ((hasDerivAt_id' _).const_mul Iw)).div_const (2 * mb ^ 2)
  rw [hder.deriv]
  field_simp
  ring

/-- With the strain ws = ks·(CC·MM² + gs·TT²/2 − PP) inserted, the free energy has −r0s + rt1·TT² + 2·ks·CC·PP as the coefficient of MM²/2 and ut as the coefficient of MM⁴/4. The remaining term, −ks·(gs·TT²/2 − PP)²/2, does not contain the magnetisation. -/
theorem free_energy_after_eliminating_strain (ks CC gs r0s r1s us MM TT PP rt1 ut ws : ℝ) (hks : 0 < ks) (hCC : 0 < CC) (hgs : 0 < gs)
    (hr0s : 0 < r0s) (hr1s : 0 < r1s) (hus : 0 < us) (hMM : 0 < MM) (hTT : 0 < TT)
    (hPP : 0 < PP) (ert1 : rt1 = r1s - ks * CC * gs) (eut : ut = us - 2 * ks * CC ^ 2)
    (ews : ws = ks * (CC * MM ^ 2 + gs * TT ^ 2 / 2 - PP)) :
    ((-r0s) + r1s * TT ^ 2) * MM ^ 2 / 2 + us * MM ^ 4 / 4 + ws ^ 2 / (2 * ks) - CC * ws * MM ^ 2 - gs * TT ^ 2 * ws / 2 + PP * ws = ((-r0s) + rt1 * TT ^ 2 + 2 * ks * CC * PP) * MM ^ 2 / 2 + ut * MM ^ 4 / 4 - ks * (gs * TT ^ 2 / 2 - PP) ^ 2 / 2 := by
  subst ews eut ert1
  field_simp
  ring

/-- With the spontaneous magnetisation of the ordered phase inserted, one third of the temperature derivative of the magnetic volume strain ks·CC·MM² at constant pressure is −2·ks·CC·M0sq·TT/(3·Tcsq). -/
theorem magnetic_linear_thermal_expansion (ks CC gs r0s r1s us TT PP ut M0sq rt1 Tcsq : ℝ) (hks : 0 < ks) (hCC : 0 < CC)
    (hgs : 0 < gs) (hr0s : 0 < r0s) (hr1s : 0 < r1s) (hus : 0 < us) (hTT : 0 < TT)
    (hPP : 0 < PP) (hne : ut ≠ 0) (hne1 : rt1 ≠ 0) (hne2 : us - 2 * ks * CC ^ 2 ≠ 0)
    (hne3 : 3 * Tcsq ≠ 0) (eut : ut = us - 2 * ks * CC ^ 2)
    (eM0sq : M0sq = (r0s - 2 * ks * CC * PP) / ut) (ert1 : rt1 = r1s - ks * CC * gs)
    (eTcsq : Tcsq = (r0s - 2 * ks * CC * PP) / rt1) :
    deriv (fun TT ↦ ks * CC * ((r0s - 2 * ks * CC * PP - (r1s - ks * CC * gs) * TT ^ 2) / (us - 2 * ks * CC ^ 2))) TT / 3 = (-2) * ks * CC * M0sq * TT / (3 * Tcsq) := by
  subst eTcsq ert1 eM0sq eut
  have hder : HasDerivAt (fun TT ↦ ks * CC * ((r0s - 2 * ks * CC * PP - (r1s - ks * CC * gs) * TT ^ 2) / (us - 2 * ks * CC ^ 2))) _ TT :=
    (((((hasDerivAt_id' _).fun_pow 2).const_mul (r1s - ks * CC * gs)).const_sub (r0s - 2 * ks * CC * PP)).div_const (us - 2 * ks * CC ^ 2)).const_mul (ks * CC)
  rw [hder.deriv]
  grind

/-- For a strain-independent exchange constant, the difference gE·uE − 2·CE·r1E equals gE·2·q2/(48·Ns³·mb⁴). The first energy derivative of the density of states, contained in q1, drops out. -/
theorem invar_difference_from_density_of_states_curvature (Ns nu mb kb q1 q2 CE gE Rx r1E Sx uE : ℝ) (hNs : 0 < Ns) (hnu : 0 < nu) (hmb : 0 < mb)
    (hkb : 0 < kb) (eCE : CE = nu / (4 * mb ^ 2 * Ns))
    (egE : gE = 2 * π ^ 2 * kb ^ 2 * Ns * nu / 3) (eRx : Rx = q1 ^ 2 - q2)
    (er1E : r1E = π ^ 2 * kb ^ 2 * Rx / (12 * Ns * mb ^ 2)) (eSx : Sx = 3 * q1 ^ 2 - q2)
    (euE : uE = Sx / (48 * Ns ^ 3 * mb ^ 4)) :
    gE * uE - 2 * CE * r1E = gE * 2 * q2 / (48 * Ns ^ 3 * mb ^ 4) := by
  subst euE eSx er1E eRx egE eCE
  field_simp
  ring

/-- With the spontaneous magnetisation of the ordered phase inserted, minus the pressure derivative of the volume strain at constant temperature is ks·us/ut. -/
theorem compressibility_of_ordered_phase (ks CC gs r0s r1s us TT PP ut : ℝ) (hks : 0 < ks) (hCC : 0 < CC) (hgs : 0 < gs)
    (hr0s : 0 < r0s) (hr1s : 0 < r1s) (hus : 0 < us) (hTT : 0 < TT) (hPP : 0 < PP)
    (hne : us - 2 * ks * CC ^ 2 ≠ 0) (hne1 : ut ≠ 0) (eut : ut = us - 2 * ks * CC ^ 2) :
    -deriv (fun PP ↦ ks * (CC * ((r0s - 2 * ks * CC * PP - (r1s - ks * CC * gs) * TT ^ 2) / (us - 2 * ks * CC ^ 2)) + gs * TT ^ 2 / 2 - PP)) PP = ks * us / ut := by
  subst eut
  have hder : HasDerivAt (fun PP ↦ ks * (CC * ((r0s - 2 * ks * CC * PP - (r1s - ks * CC * gs) * TT ^ 2) / (us - 2 * ks * CC ^ 2)) + gs * TT ^ 2 / 2 - PP)) _ PP :=
    ((((((((hasDerivAt_id' _).const_mul (2 * ks * CC)).const_sub r0s).sub_const ((r1s - ks * CC * gs) * TT ^ 2)).div_const (us - 2 * ks * CC ^ 2)).const_mul CC).add_const (gs * TT ^ 2 / 2)).fun_sub (hasDerivAt_id' _)).const_mul ks
  rw [hder.deriv]
  grind

end MagnetovolumeCouplingInAWeakItinerant
